import Mathlib

/-!
# Steady O atom density and ozone decay rate in hot ozone–oxygen gas

In a uniform ozone–oxygen gas at fixed volume and temperature, three steps obey mass action: dissociation O₃ + M → O₂ + O + M, its reverse (recombination), and abstraction O + O₃ → 2 O₂. Their coefficients are ka, kr, kc and their rates per volume ra, rb, rc, respectively. The number densities of O, O₃, O₂ and the collision partner M (O₂ or O₃) are xa, ya, za, ma; the theorems treat ma as independent. Densities and coefficients are positive. dxa, dya, dza stand for d[O]/dt, d[O₃]/dt, d[O₂]/dt from the rate equations. src = ka·ya·ma is the atom source, lam = kr·za·ma + kc·ya the loss rate per atom, xst = src/lam the steady O density, ua = [O]/xst, pa = kc·ya/lam the probability that an atom ends by abstraction, and Rst = 2·ka·kc·ya²·ma/lam the steady ozone decay rate.
-/

open Real

namespace SteadyOAtomDensityAndOzone

/-- The rates of change of the O₃ and O₂ densities add up to the abstraction rate. -/
theorem molecule_density_rate_eq_abstraction_rate (xa ya za ma ka kr kc ra rb rc dya dza : ℝ) (hxa : 0 < xa) (hya : 0 < ya) (hza : 0 < za)
    (hma : 0 < ma) (hka : 0 < ka) (hkr : 0 < kr) (hkc : 0 < kc) (era : ra = ka * ya * ma)
    (erb : rb = kr * xa * za * ma) (erc : rc = kc * xa * ya) (edya : dya = (-ra) + rb - rc)
    (edza : dza = ra - rb + 2 * rc) :
    dya + dza = rc := by
  subst edza edya erc erb era
  ring

/-- The rate equations give d[O]/dt + 3 d[O₃]/dt = −2 d[O₂]/dt, the balance of oxygen nuclei. -/
theorem rates_conserve_oxygen_nuclei (xa ya za ma ka kr kc ra rb rc dxa dya dza : ℝ) (hxa : 0 < xa) (hya : 0 < ya)
    (hza : 0 < za) (hma : 0 < ma) (hka : 0 < ka) (hkr : 0 < kr) (hkc : 0 < kc)
    (era : ra = ka * ya * ma) (erb : rb = kr * xa * za * ma) (erc : rc = kc * xa * ya)
    (edxa : dxa = ra - rb - rc) (edya : dya = (-ra) + rb - rc)
    (edza : dza = ra - rb + 2 * rc) :
    dxa + 3 * dya = (-2) * dza := by
  subst edza edya edxa erc erb era
  ring

/-- The rates of change of the O and O₃ densities add up to −2 times the abstraction rate. -/
theorem odd_oxygen_loss_eq_twice_abstraction_rate (xa ya za ma ka kr kc ra rb rc dxa dya : ℝ) (hxa : 0 < xa) (hya : 0 < ya) (hza : 0 < za)
    (hma : 0 < ma) (hka : 0 < ka) (hkr : 0 < kr) (hkc : 0 < kc) (era : ra = ka * ya * ma)
    (erb : rb = kr * xa * za * ma) (erc : rc = kc * xa * ya) (edxa : dxa = ra - rb - rc)
    (edya : dya = (-ra) + rb - rc) :
    dxa + dya = (-2) * rc := by
  subst edya edxa erc erb era
  ring

/-- The rate of change of the O density is −lam times the difference between that density and its steady value xst. -/
theorem atom_rate_eq_neg_loss_rate_mul_deviation (xa ya za ma ka kr kc ra rb rc dxa lam xst : ℝ) (hxa : 0 < xa) (hya : 0 < ya)
    (hza : 0 < za) (hma : 0 < ma) (hka : 0 < ka) (hkr : 0 < kr) (hkc : 0 < kc)
    (era : ra = ka * ya * ma) (erb : rb = kr * xa * za * ma) (erc : rc = kc * xa * ya)
    (edxa : dxa = ra - rb - rc) (elam : lam = kr * za * ma + kc * ya)
    (exst : xst = ka * ya * ma / (kr * za * ma + kc * ya)) :
    dxa = (-lam) * (xa - xst) := by
  subst exst elam edxa erc erb era
  field_simp
  ring

/-- At the steady O density, the recombination and abstraction rates add up to the dissociation rate. -/
theorem steady_atom_loss_balances_dissociation (ya za ma ka kr kc ra xst : ℝ) (hya : 0 < ya) (hza : 0 < za) (hma : 0 < ma)
    (hka : 0 < ka) (hkr : 0 < kr) (hkc : 0 < kc) (era : ra = ka * ya * ma)
    (exst : xst = ka * ya * ma / (kr * za * ma + kc * ya)) :
    kr * xst * za * ma + kc * xst * ya = ra := by
  subst exst era
  field_simp

/-- With the O density at its steady value, the net rate of ozone loss is Rst = 2·ka·kc·[O₃]²[M]/(kr·[O₂][M] + kc·[O₃]). -/
theorem ozone_decay_rate_at_steady_atom_density (ya za ma ka kr kc Rst xst : ℝ) (hya : 0 < ya) (hza : 0 < za) (hma : 0 < ma)
    (hka : 0 < ka) (hkr : 0 < kr) (hkc : 0 < kc)
    (eRst : Rst = 2 * ka * kc * ya ^ 2 * ma / (kr * za * ma + kc * ya))
    (exst : xst = ka * ya * ma / (kr * za * ma + kc * ya)) :
    -((-(ka * ya * ma)) + kr * xst * za * ma - kc * xst * ya) = Rst := by
  subst exst eRst
  field_simp
  ring

/-- With the O density at its steady value, the net rate of O₂ formation is 3/2 times the steady ozone decay rate. -/
theorem steady_o2_formation_eq_three_halves_ozone_decay (ya za ma ka kr kc Rst xst : ℝ) (hya : 0 < ya) (hza : 0 < za) (hma : 0 < ma)
    (hka : 0 < ka) (hkr : 0 < kr) (hkc : 0 < kc)
    (eRst : Rst = 2 * ka * kc * ya ^ 2 * ma / (kr * za * ma + kc * ya))
    (exst : xst = ka * ya * ma / (kr * za * ma + kc * ya)) :
    ka * ya * ma - kr * xst * za * ma + 2 * (kc * xst * ya) = 3 * Rst / 2 := by
  subst exst eRst
  field_simp
  ring

/-- The steady ozone decay rate is twice the product of the abstraction probability and the atom source. -/
theorem steady_decay_eq_twice_abstraction_probability_mul_source (ya za ma ka kr kc Rst lam pa src : ℝ) (hya : 0 < ya) (hza : 0 < za) (hma : 0 < ma)
    (hka : 0 < ka) (hkr : 0 < kr) (hkc : 0 < kc)
    (eRst : Rst = 2 * ka * kc * ya ^ 2 * ma / (kr * za * ma + kc * ya))
    (elam : lam = kr * za * ma + kc * ya) (epa : pa = kc * ya / lam)
    (esrc : src = ka * ya * ma) :
    Rst = 2 * pa * src := by
  subst esrc epa elam eRst
  ring

/-- At fixed [O₂] and [M], the local order of the steady O density in ozone, [O₃]·∂(ln xst)/∂[O₃], is 1 − pa. -/
theorem steady_atom_density_order_in_ozone (ya za ma ka kr kc lam pa : ℝ) (hya : 0 < ya) (hza : 0 < za) (hma : 0 < ma)
    (hka : 0 < ka) (hkr : 0 < kr) (hkc : 0 < kc) (elam : lam = kr * za * ma + kc * ya)
    (epa : pa = kc * ya / lam) :
    ya * deriv (fun ya ↦ log (ka * ya * ma / (kr * za * ma + kc * ya))) ya = 1 - pa := by
  subst epa elam
  have hder : HasDerivAt (fun ya ↦ log (ka * ya * ma / (kr * za * ma + kc * ya))) _ ya :=
    ((((hasDerivAt_id' _).const_mul ka).mul_const ma).fun_div (((hasDerivAt_id' _).const_mul kc).const_add (kr * za * ma)) (by positivity)).log (by positivity)
  rw [hder.deriv]
  field_simp

/-- At fixed [O₃] and [M], the local order of the steady O density in O₂, [O₂]·∂(ln xst)/∂[O₂], is −(1 − pa). -/
theorem steady_atom_density_order_in_o2 (ya za ma ka kr kc lam pa : ℝ) (hya : 0 < ya) (hza : 0 < za) (hma : 0 < ma)
    (hka : 0 < ka) (hkr : 0 < kr) (hkc : 0 < kc) (elam : lam = kr * za * ma + kc * ya)
    (epa : pa = kc * ya / lam) :
    za * deriv (fun za ↦ log (ka * ya * ma / (kr * za * ma + kc * ya))) za = -(1 - pa) := by
  subst epa elam
  have hder : HasDerivAt (fun za ↦ log (ka * ya * ma / (kr * za * ma + kc * ya))) _ za :=
    ((hasDerivAt_const _ (ka * ya * ma)).fun_div ((((hasDerivAt_id' _).const_mul kr).mul_const ma).add_const (kc * ya)) (by positivity)).log (by positivity)
  rw [hder.deriv]
  field_simp
  ring

/-- At fixed [O₃] and [O₂], the local order of the steady O density in the collision partner, [M]·∂(ln xst)/∂[M], is pa. -/
theorem steady_atom_density_order_in_collision_partner (ya za ma ka kr kc lam pa : ℝ) (hya : 0 < ya) (hza : 0 < za) (hma : 0 < ma)
    (hka : 0 < ka) (hkr : 0 < kr) (hkc : 0 < kc) (elam : lam = kr * za * ma + kc * ya)
    (epa : pa = kc * ya / lam) :
    ma * deriv (fun ma ↦ log (ka * ya * ma / (kr * za * ma + kc * ya))) ma = pa := by
  subst epa elam
  have hder : HasDerivAt (fun ma ↦ log (ka * ya * ma / (kr * za * ma + kc * ya))) _ ma :=
    (((hasDerivAt_id' _).const_mul (ka * ya)).fun_div (((hasDerivAt_id' _).const_mul (kr * za)).add_const (kc * ya)) (by positivity)).log (by positivity)
  rw [hder.deriv]
  field_simp
  ring

/-- When the O density is a positive multiple ua of its steady value, the rate equation for ozone gives d[O₃]/dt = −src·(1 − (1 − 2·pa)·ua). -/
theorem ozone_rate_at_multiple_of_steady_atom_density (ya za ma ka kr kc ua lam pa src xst : ℝ) (hya : 0 < ya) (hza : 0 < za) (hma : 0 < ma)
    (hka : 0 < ka) (hkr : 0 < kr) (hkc : 0 < kc) (hua : 0 < ua)
    (elam : lam = kr * za * ma + kc * ya) (epa : pa = kc * ya / lam)
    (esrc : src = ka * ya * ma) (exst : xst = ka * ya * ma / (kr * za * ma + kc * ya)) :
    (-(ka * ya * ma)) + kr * (ua * xst) * za * ma - kc * (ua * xst) * ya = (-src) * (1 - (1 - 2 * pa) * ua) := by
  subst exst esrc epa elam
  field_simp
  ring

end SteadyOAtomDensityAndOzone
